import Mathlib

/-!
# Separating absorption from thickness spread in the reflectance fringes of a growing film

A film of complex index n+ik grows on a transparent substrate. At normal incidence its amplitude reflection coefficient is (pa+pb·pe)/(1+pa·pb·pe), with Fresnel coefficients pa (upper interface) and pb (buried interface) and round-trip factor pe. These three are physically complex but real in the theorems.

Assume constant indices, a smooth surface, first order in pb, and a Gaussian thickness spread across the probe spot with constant relative standard deviation s. After m fringes from zero thickness, the reflectance fringe amplitude is A(m) = A₀·exp(−2π·kk·m − gs·m²), where kk = k/n and gs = 2π²(1−kk²)s². The theorems take this form as given.

The mean decrement per fringe is D(p,q) = ln(A(p)/A(q))/(q−p). The symbols pp, mm, qq are fringe indices, Dpm = D(pp,mm) and Dmq = D(mm,qq). A delayed count starts mo fringes late.
-/

open Real

namespace SeparatingAbsorptionFromThicknessSpreadIn

/-- For positive real pa, pb and pe, the film's amplitude reflection coefficient equals the upper-interface coefficient pa plus the term (1 − pa²)·pb·pe/(1 + pa·pb·pe). -/
theorem reflection_coefficient_splits_into_surface_and_film_terms (pa pb pe : ℝ) (hpa : 0 < pa) (hpb : 0 < pb) (hpe : 0 < pe) :
    (pa + pb * pe) / (1 + pa * pb * pe) = pa + (1 - pa ^ 2) * pb * pe / (1 + pa * pb * pe) := by
  field_simp
  ring

/-- For positive real pa and pe, the derivative of the amplitude reflection coefficient with respect to the buried-interface coefficient pb, at pb = 0, is (1 − pa²)·pe. -/
theorem reflection_first_order_coefficient_in_buried_interface (pa pe : ℝ) (hpa : 0 < pa) (hpe : 0 < pe) (hne : 1 + pa * 0 * pe ≠ 0) :
    deriv (fun pb ↦ (pa + pb * pe) / (1 + pa * pb * pe)) 0 = (1 - pa ^ 2) * pe := by
  have hder : HasDerivAt (fun pb ↦ (pa + pb * pe) / (1 + pa * pb * pe)) _ 0 :=
    (((hasDerivAt_id' _).mul_const pe).const_add pa).fun_div ((((hasDerivAt_id' _).const_mul pa).mul_const pe).const_add 1) (by positivity)
  rw [hder.deriv]
  ring

/-- The mean decrement between two distinct fringes pp and mm is the absorption term 2π·kk plus the thickness-spread term gs·(pp + mm). -/
theorem decrement_is_absorption_plus_spread_term (kk gs pp mm Dpm : ℝ) (hkk : 0 < kk) (hgs : 0 < gs) (hpp : 0 < pp) (hmm : 0 < mm)
    (hne : mm - pp ≠ 0)
    (eDpm : Dpm = ((-2) * π * kk * pp - gs * pp ^ 2 - ((-2) * π * kk * mm - gs * mm ^ 2)) / (mm - pp)) :
    Dpm = 2 * π * kk + gs * (pp + mm) := by
  subst eDpm
  field_simp
  ring

/-- For three distinct fringes pp, mm and qq, the two decrements give the ratio kk = k/n as ((mm + qq)·Dpm − (pp + mm)·Dmq)/(2π·(qq − pp)). -/
theorem absorption_ratio_from_three_fringes (kk gs pp mm qq Dmq Dpm : ℝ) (hkk : 0 < kk) (hgs : 0 < gs) (hpp : 0 < pp) (hmm : 0 < mm)
    (hqq : 0 < qq) (hne : qq - mm ≠ 0) (hne1 : mm - pp ≠ 0) (hne2 : 2 * π * (qq - pp) ≠ 0)
    (eDmq : Dmq = ((-2) * π * kk * mm - gs * mm ^ 2 - ((-2) * π * kk * qq - gs * qq ^ 2)) / (qq - mm))
    (eDpm : Dpm = ((-2) * π * kk * pp - gs * pp ^ 2 - ((-2) * π * kk * mm - gs * mm ^ 2)) / (mm - pp)) :
    ((mm + qq) * Dpm - (pp + mm) * Dmq) / (2 * π * (qq - pp)) = kk := by
  subst eDpm eDmq
  grind

/-- For three distinct fringes pp, mm and qq, the two decrements give the thickness-spread coefficient gs as (Dmq − Dpm)/(qq − pp). -/
theorem spread_coefficient_from_three_fringes (kk gs pp mm qq Dmq Dpm : ℝ) (hkk : 0 < kk) (hgs : 0 < gs) (hpp : 0 < pp) (hmm : 0 < mm)
    (hqq : 0 < qq) (hne : qq - mm ≠ 0) (hne1 : mm - pp ≠ 0) (hne2 : qq - pp ≠ 0)
    (eDmq : Dmq = ((-2) * π * kk * mm - gs * mm ^ 2 - ((-2) * π * kk * qq - gs * qq ^ 2)) / (qq - mm))
    (eDpm : Dpm = ((-2) * π * kk * pp - gs * pp ^ 2 - ((-2) * π * kk * mm - gs * mm ^ 2)) / (mm - pp)) :
    (Dmq - Dpm) / (qq - pp) = gs := by
  subst eDpm eDmq
  field_simp
  ring

/-- If two distinct fringes counted as pp and qq are really pp + mo and qq + mo, the mean decrement between them is linear in pp + qq with slope gs and intercept 2π·kk + 2·gs·mo. -/
theorem late_fringe_count_shifts_decrement_intercept (kk gs pp qq mo : ℝ) (hkk : 0 < kk) (hgs : 0 < gs) (hpp : 0 < pp) (hqq : 0 < qq)
    (hmo : 0 < mo) (hne : qq - pp ≠ 0) :
    ((-2) * π * kk * (pp + mo) - gs * (pp + mo) ^ 2 - ((-2) * π * kk * (qq + mo) - gs * (qq + mo) ^ 2)) / (qq - pp) = 2 * π * kk + 2 * gs * mo + gs * (pp + qq) := by
  field_simp
  ring

end SeparatingAbsorptionFromThicknessSpreadIn
